import Mathlib

/-!
# Townsend breakdown in an attaching gas

Electrons drift from cathode to anode through an attaching gas in a uniform field. The gap has length d. Per electron and unit length of drift there are al ionizing collisions, each making one electron and one positive ion, and et attachments, each turning an electron into a negative ion. Both coefficients are constant, and there is no detachment, recombination or sideways loss. Each positive ion reaching the cathode releases g electrons on average, and no other feedback acts.

One cathode electron thus leads to M = g·al·(exp((al − et)·d) − 1)/(al − et) new cathode electrons on average, for al ≠ et. The breakdown criterion is M = 1. For al < et, M tends to g·al/(et − al) as the gap becomes infinitely long.
-/

open Real

namespace TownsendBreakdownInAnAttachingGas

/-- At the ionization coefficient al = et/(1 + g), the long-gap value g·al/(et − al) of the feedback factor M equals 1. -/
theorem long_gap_feedback_eq_one_at_threshold (et g : ℝ) (het : 0 < et) (hg : 0 < g) (hne : et - et / (1 + g) ≠ 0) :
    g * (et / (1 + g)) / (et - et / (1 + g)) = 1 := by
  grind

/-- Multiplied by al − et, the difference M − 1 becomes g·al·(exp((al − et)·d) − 1) − (al − et). This equals the exponential term g·al·exp((al − et)·d) plus et − (1 + g)·al. -/
theorem breakdown_criterion_difference_rearranged (al et g d : ℝ) (hal : 0 < al) (het : 0 < et) (hg : 0 < g) (hd : 0 < d) :
    g * al * (exp ((al - et) * d) - 1) - (al - et) = g * al * exp ((al - et) * d) + et - (1 + g) * al := by
  ring

end TownsendBreakdownInAnAttachingGas
